import Mathlib

/-!
# Permeate composition in the membrane separation of two gases

A membrane separates a mixture of two ideal gases. Both sides are well mixed, the permeances are constant, and there is no sweep gas. The selectivity a is the permeance of the first gas divided by that of the second. The mole fraction of the first gas is x in the retained gas and y in the permeate, and r is the permeate pressure divided by the feed-side pressure.

The permeate has the composition of the flux through the membrane: y/(1 − y) = a(x − ry)/((1 − x) − r(1 − y)). With the fractions cleared, bal is the left side minus the right side. The permeate quadratic is fq = (a − 1)ry² − bq·y + ax, with the coefficient bq = 1 + (a − 1)(x + r).
-/

open Real

namespace PermeateCompositionInTheMembraneSeparation

/-- The difference between the two sides of the cleared flux balance is the negative of the permeate quadratic. -/
theorem cleared_flux_balance_eq_neg_permeate_quadratic (a x r y bal bq fq : ℝ) (ha : 0 < a) (hx : 0 < x) (hr : 0 < r) (hy : 0 < y)
    (ebal : bal = y * (1 - x - r * (1 - y)) - a * (x - r * y) * (1 - y))
    (ebq : bq = 1 + (a - 1) * (x + r)) (efq : fq = (a - 1) * r * y ^ 2 - bq * y + a * x) :
    bal = -fq := by
  subst efq ebq ebal
  ring

/-- For a permeate of pure first gas, y = 1, the permeate quadratic has the value x − 1. -/
theorem permeate_quadratic_at_pure_permeate (a x r : ℝ) (ha : 0 < a) (hx : 0 < x) (hr : 0 < r) :
    (a - 1) * r * 1 ^ 2 - (1 + (a - 1) * (x + r)) * 1 + a * x = x - 1 := by
  ring

/-- At y = x/r, where the first gas has the same partial pressure on both sides of the membrane, the permeate quadratic has the value −x(1 − r)/r. -/
theorem permeate_quadratic_at_equal_partial_pressures (a x r : ℝ) (ha : 0 < a) (hx : 0 < x) (hr : 0 < r) :
    (a - 1) * r * (x / r) ^ 2 - (1 + (a - 1) * (x + r)) * (x / r) + a * x = (-x) * (1 - r) / r := by
  field_simp
  ring

/-- The derivative of the permeate quadratic with respect to the pressure ratio r, at fixed a, x and y, is −(a − 1)y(1 − y). -/
theorem deriv_permeate_quadratic_wrt_pressure_ratio (a x r y : ℝ) (ha : 0 < a) (hx : 0 < x) (hr : 0 < r) (hy : 0 < y) :
    deriv (fun r ↦ (a - 1) * r * y ^ 2 - (1 + (a - 1) * (x + r)) * y + a * x) r = (-(a - 1)) * y * (1 - y) := by
  have hder : HasDerivAt (fun r ↦ (a - 1) * r * y ^ 2 - (1 + (a - 1) * (x + r)) * y + a * x) _ r :=
    ((((hasDerivAt_id' _).const_mul (a - 1)).mul_const (y ^ 2)).fun_sub (((((hasDerivAt_id' _).const_add x).const_mul (a - 1)).const_add 1).mul_const y)).add_const (a * x)
  rw [hder.deriv]
  ring

/-- The derivative of the permeate quadratic with respect to the retained mole fraction x, at fixed a, r and y, is a(1 − y) + y. -/
theorem deriv_permeate_quadratic_wrt_retained_fraction (a x r y : ℝ) (ha : 0 < a) (hx : 0 < x) (hr : 0 < r) (hy : 0 < y) :
    deriv (fun x ↦ (a - 1) * r * y ^ 2 - (1 + (a - 1) * (x + r)) * y + a * x) x = a * (1 - y) + y := by
  have hder : HasDerivAt (fun x ↦ (a - 1) * r * y ^ 2 - (1 + (a - 1) * (x + r)) * y + a * x) _ x :=
    ((((((hasDerivAt_id' _).add_const r).const_mul (a - 1)).const_add 1).mul_const y).const_sub ((a - 1) * r * y ^ 2)).fun_add ((hasDerivAt_id' _).const_mul a)
  rw [hder.deriv]
  ring

end PermeateCompositionInTheMembraneSeparation
